import Mathlib

/-!
# Kinetic energy identity and mode energy of a screened charged Bose gas

Spinless bosons of mass mm and charge Q form a condensate at zero temperature in a neutralizing uniform background, with relative permittivity ε_r. Units have ħ = 1, so a boson of wave number k has kinetic energy t(k) = k²/(2·mm). The symbols kk and pp are wave numbers, of an excitation and of a particle, along one direction. The pair potential is a screened Coulomb potential with screening wave number kp. With condensate density n₀, gg = n₀Q²/(ε₀ε_r), so n₀ times the potential's Fourier transform is gg/(kk² + kp²). At lowest (Bogoliubov) order n₀ equals the total density, and gg/mm is the squared plasma frequency. Esq is the squared mode energy, whose Bogoliubov form is taken as a premise. The quantities kk, pp, mm, gg and kp are positive.
-/

open Real

namespace KineticEnergyIdentityAndModeEnergy

/-- For wave numbers pp and kk along one direction, the kinetic energies satisfy t(pp + kk) + t(pp − kk) − 2·t(pp) = 2·t(kk). -/
theorem kinetic_energy_second_difference (kk pp mm : ℝ) (hkk : 0 < kk) (hpp : 0 < pp) (hmm : 0 < mm) :
    ((pp + kk) ^ 2 + (pp - kk) ^ 2 - 2 * pp ^ 2) / (2 * mm) = 2 * kk ^ 2 / (2 * mm) := by
  ring

/-- If the squared mode energy has the Bogoliubov form t(kk)·(t(kk) + 2·gg/(kk² + kp²)), then it equals t(kk)² plus the squared plasma frequency gg/mm times the screening factor kk²/(kk² + kp²). -/
theorem squared_mode_energy_eq_kinetic_sq_add_screened_plasma_term (gg kk mm kp Esq : ℝ) (hgg : 0 < gg) (hkk : 0 < kk) (hmm : 0 < mm) (hkp : 0 < kp)
    (eEsq : Esq = kk ^ 2 / (2 * mm) * (kk ^ 2 / (2 * mm) + 2 * gg / (kk ^ 2 + kp ^ 2))) :
    Esq = (kk ^ 2 / (2 * mm)) ^ 2 + gg / mm * kk ^ 2 / (kk ^ 2 + kp ^ 2) := by
  subst eEsq
  ring

end KineticEnergyIdentityAndModeEnergy
